import Mathlib

/-!
# Sand time of a binary electrolyte without supporting electrolyte

Metal deposits at constant current density (magnitude j) on a planar cathode at x = 0 from a dilute, unstirred, electroneutral binary electrolyte in x > 0. Cations (charge number z, diffusivity Dp) have concentration c, initially cs; anions (charge number −w, diffusivity Dm) have concentration zc/w. Their Nernst–Planck fluxes along x are Ncat and Nan. Fs is Faraday's constant, g = ∂c/∂x, drift = c·∂ψ/∂x (ψ: potential in units of RT/Fs), and Ssum = z·Dp + w·Dm. Damb is the ambipolar diffusivity, tp the cation transference number.

Taken as given: diffusion with constant q = Damb·∂c/∂x at the cathode depletes the solution of q cations per area and time, and empties the surface at time π·Damb·(cs/(2q))². The correct q is qright = (1 − tp)·j/(z·Fs); neglecting migration gives qwrong = j/(z·Fs). The corresponding depletion times are tauR (Sand time) and tauX.
-/

open Real

namespace SandTimeOfABinaryElectrolyte

/-- With drift = (j/(z·Fs) − (Dp − Dm)·g)/Ssum, the Nernst–Planck fluxes of cations and anions together carry the current density −j along x. -/
theorem fluxes_carry_applied_current (g Dp Dm z w j Fs Ssum drift Nan Ncat : ℝ) (hg : 0 < g) (hDp : 0 < Dp) (hDm : 0 < Dm)
    (hz : 0 < z) (hw : 0 < w) (hj : 0 < j) (hFs : 0 < Fs) (eSsum : Ssum = z * Dp + w * Dm)
    (edrift : drift = (j / (z * Fs) - (Dp - Dm) * g) / Ssum)
    (eNan : Nan = (-(z / w)) * Dm * (g - w * drift)) (eNcat : Ncat = (-Dp) * (g + z * drift)) :
    Fs * (z * Ncat - w * Nan) = -j := by
  subst eNcat eNan edrift eSsum
  field_simp
  ring

/-- With drift fixed by the current, the cation flux is the sum of an ambipolar diffusion term −Damb·g and a migration term −tp·j/(z·Fs). -/
theorem cation_flux_eq_ambipolar_diffusion_plus_migration (g Dp Dm z w j Fs Ssum Damb drift Ncat tp : ℝ) (hg : 0 < g) (hDp : 0 < Dp) (hDm : 0 < Dm)
    (hz : 0 < z) (hw : 0 < w) (hj : 0 < j) (hFs : 0 < Fs) (eSsum : Ssum = z * Dp + w * Dm)
    (eDamb : Damb = (z + w) * Dp * Dm / Ssum)
    (edrift : drift = (j / (z * Fs) - (Dp - Dm) * g) / Ssum)
    (eNcat : Ncat = (-Dp) * (g + z * drift)) (etp : tp = z * Dp / Ssum) :
    Ncat = (-Damb) * g - tp * j / (z * Fs) := by
  subst etp eNcat edrift eDamb eSsum
  field_simp
  ring

/-- Where the concentration gradient is zero, as in the bulk, the anion flux is (1 − tp)·j/(w·Fs), directed away from the cathode. -/
theorem anion_flux_in_bulk (Dp Dm z w j Fs Ssum tp : ℝ) (hDp : 0 < Dp) (hDm : 0 < Dm) (hz : 0 < z) (hw : 0 < w)
    (hj : 0 < j) (hFs : 0 < Fs) (eSsum : Ssum = z * Dp + w * Dm) (etp : tp = z * Dp / Ssum) :
    (-(z / w)) * Dm * (0 - w * ((j / (z * Fs) - (Dp - Dm) * 0) / (z * Dp + w * Dm))) = (1 - tp) * j / (w * Fs) := by
  subst etp eSsum
  field_simp
  ring

/-- The anion loss rate (z/w)·qwrong implied by the wrong boundary condition exceeds the anion flux into the bulk by tp·j/(w·Fs). -/
theorem wrong_condition_violates_anion_balance (Dp Dm z w j Fs qwrong Ssum tp : ℝ) (hDp : 0 < Dp) (hDm : 0 < Dm) (hz : 0 < z)
    (hw : 0 < w) (hj : 0 < j) (hFs : 0 < Fs) (eqwrong : qwrong = j / (z * Fs))
    (eSsum : Ssum = z * Dp + w * Dm) (etp : tp = z * Dp / Ssum) :
    z / w * qwrong - (-(z / w)) * Dm * (0 - w * ((j / (z * Fs) - (Dp - Dm) * 0) / (z * Dp + w * Dm))) = tp * j / (w * Fs) := by
  subst etp eSsum eqwrong
  field_simp
  ring

/-- At the surface gradient qright/Damb, the cation flux equals −j/(z·Fs), the deposition flux required by Faraday's law. -/
theorem cathode_cation_flux_obeys_faraday_law (Dp Dm z w j Fs Ssum Damb tp qright : ℝ) (hDp : 0 < Dp) (hDm : 0 < Dm) (hz : 0 < z)
    (hw : 0 < w) (hj : 0 < j) (hFs : 0 < Fs) (eSsum : Ssum = z * Dp + w * Dm)
    (eDamb : Damb = (z + w) * Dp * Dm / Ssum) (etp : tp = z * Dp / Ssum)
    (eqright : qright = (1 - tp) * j / (z * Fs)) :
    (-Dp) * (qright / Damb + z * ((j / (z * Fs) - (Dp - Dm) * (qright / Damb)) / (z * Dp + w * Dm))) = (-j) / (z * Fs) := by
  subst eqright etp eDamb eSsum
  field_simp
  ring

/-- At the surface gradient qright/Damb, the anion flux is zero. -/
theorem cathode_anion_flux_vanishes (Dp Dm z w j Fs Ssum Damb tp qright : ℝ) (hDp : 0 < Dp) (hDm : 0 < Dm) (hz : 0 < z)
    (hw : 0 < w) (hj : 0 < j) (hFs : 0 < Fs) (eSsum : Ssum = z * Dp + w * Dm)
    (eDamb : Damb = (z + w) * Dp * Dm / Ssum) (etp : tp = z * Dp / Ssum)
    (eqright : qright = (1 - tp) * j / (z * Fs)) :
    (-(z / w)) * Dm * (qright / Damb - w * ((j / (z * Fs) - (Dp - Dm) * (qright / Damb)) / (z * Dp + w * Dm))) = 0 := by
  subst eqright etp eDamb eSsum
  field_simp
  ring

/-- For q = qright, the depletion time π·Damb·(cs/(2q))² equals the Sand time tauR = π·Damb·(z·Fs·cs/(2j·(1 − tp)))². -/
theorem correct_depletion_time_eq_sand_time (cs Dp Dm z w j Fs Ssum Damb tp qright tauR : ℝ) (hcs : 0 < cs) (hDp : 0 < Dp)
    (hDm : 0 < Dm) (hz : 0 < z) (hw : 0 < w) (hj : 0 < j) (hFs : 0 < Fs)
    (hne : 2 * j * (1 - tp) ≠ 0) (hne1 : 2 * qright ≠ 0) (eSsum : Ssum = z * Dp + w * Dm)
    (eDamb : Damb = (z + w) * Dp * Dm / Ssum) (etp : tp = z * Dp / Ssum)
    (eqright : qright = (1 - tp) * j / (z * Fs))
    (etauR : tauR = π * Damb * (z * Fs * cs / (2 * j * (1 - tp))) ^ 2) :
    π * Damb * (cs / (2 * qright)) ^ 2 = tauR := by
  subst etauR eqright etp eDamb eSsum
  field_simp

/-- The anion loss rate (z/w)·qright implied by the correct boundary condition equals the anion flux into the bulk, where the gradient is zero. -/
theorem correct_condition_closes_anion_balance (Dp Dm z w j Fs Ssum tp qright : ℝ) (hDp : 0 < Dp) (hDm : 0 < Dm) (hz : 0 < z)
    (hw : 0 < w) (hj : 0 < j) (hFs : 0 < Fs) (eSsum : Ssum = z * Dp + w * Dm)
    (etp : tp = z * Dp / Ssum) (eqright : qright = (1 - tp) * j / (z * Fs)) :
    z / w * qright = (-(z / w)) * Dm * (0 - w * ((j / (z * Fs) - (Dp - Dm) * 0) / (z * Dp + w * Dm))) := by
  subst eqright etp eSsum
  field_simp
  ring

/-- The ambipolar diffusivity (z + w)·Dp·Dm/Ssum equals (z + w)·Dp·(1 − tp)/w. -/
theorem ambipolar_diffusivity_via_transference_number (Dp Dm z w Ssum Damb tp : ℝ) (hDp : 0 < Dp) (hDm : 0 < Dm) (hz : 0 < z) (hw : 0 < w)
    (eSsum : Ssum = z * Dp + w * Dm) (eDamb : Damb = (z + w) * Dp * Dm / Ssum)
    (etp : tp = z * Dp / Ssum) :
    Damb = (z + w) * Dp * (1 - tp) / w := by
  subst etp eDamb eSsum
  field_simp
  ring

/-- At the surface gradient qright/Damb, the value of c·∂ψ/∂x fixed by the current equals that gradient divided by w. -/
theorem cathode_drift_eq_gradient_div_w (Dp Dm z w j Fs Ssum Damb tp qright : ℝ) (hDp : 0 < Dp) (hDm : 0 < Dm) (hz : 0 < z)
    (hw : 0 < w) (hj : 0 < j) (hFs : 0 < Fs) (eSsum : Ssum = z * Dp + w * Dm)
    (eDamb : Damb = (z + w) * Dp * Dm / Ssum) (etp : tp = z * Dp / Ssum)
    (eqright : qright = (1 - tp) * j / (z * Fs)) :
    (j / (z * Fs) - (Dp - Dm) * (qright / Damb)) / (z * Dp + w * Dm) = qright / (Damb * w) := by
  subst eqright etp eDamb eSsum
  field_simp
  ring

/-- For q = qwrong, the depletion time π·Damb·(cs/(2q))² equals tauX = π·Damb·(z·Fs·cs/(2j))². -/
theorem depletion_time_neglecting_migration (cs Dp Dm z w j Fs Ssum Damb qwrong tauX : ℝ) (hcs : 0 < cs) (hDp : 0 < Dp)
    (hDm : 0 < Dm) (hz : 0 < z) (hw : 0 < w) (hj : 0 < j) (hFs : 0 < Fs)
    (eSsum : Ssum = z * Dp + w * Dm) (eDamb : Damb = (z + w) * Dp * Dm / Ssum)
    (eqwrong : qwrong = j / (z * Fs)) (etauX : tauX = π * Damb * (z * Fs * cs / (2 * j)) ^ 2) :
    π * Damb * (cs / (2 * qwrong)) ^ 2 = tauX := by
  subst etauX eqwrong eDamb eSsum
  field_simp

/-- The depletion time from the wrong boundary condition, divided by the Sand time, is (1 − tp)², whatever the current density and initial concentration. -/
theorem ratio_of_wrong_time_to_sand_time (cs Dp Dm z w j Fs Ssum Damb tp tauR tauX : ℝ) (hcs : 0 < cs) (hDp : 0 < Dp)
    (hDm : 0 < Dm) (hz : 0 < z) (hw : 0 < w) (hj : 0 < j) (hFs : 0 < Fs)
    (hne : 2 * j * (1 - tp) ≠ 0) (hne1 : tauR ≠ 0) (eSsum : Ssum = z * Dp + w * Dm)
    (eDamb : Damb = (z + w) * Dp * Dm / Ssum) (etp : tp = z * Dp / Ssum)
    (etauR : tauR = π * Damb * (z * Fs * cs / (2 * j * (1 - tp))) ^ 2)
    (etauX : tauX = π * Damb * (z * Fs * cs / (2 * j)) ^ 2) :
    tauX / tauR = (1 - tp) ^ 2 := by
  subst etauX etauR etp eDamb eSsum
  field_simp

end SandTimeOfABinaryElectrolyte
